import Mathlib

/-!
# Discrete nonlinear Schrödinger ring: two algebraic steps for the ground state and the states above infinite temperature

A ring of N sites carries complex amplitudes zₙ, with norm A = Σ|zₙ|² and energy H = Σ|zₙ|⁴ + K, where K = Σ(zₙ*zₙ₊₁ + c.c.) is the hopping term. For four sites, u1, …, u4 are the real parts and v1, …, v4 the imaginary parts of z₁, …, z₄.

With a the norm per site and h the energy per site, infinite temperature lies at h = 2a². Above it, D = h − 2a² is the excess energy per site, and b = √(N·D) is the norm of a single site holding the whole excess. Markov's inequality, with parameter t = lam/(a·th·b), bounds the infinite-temperature probability that Σ|zₙ|⁴ ≥ N·(2a² + D − eps) while every |zₙ|² ≤ th·b. Here eps is a tolerance on the energy per site, th the cap on site norms in units of b, and lam an auxiliary number.
-/

open Real

namespace DiscreteNonlinearSchrDingerRingTwo

/-- On a ring of four sites, the hopping energy equals −2 times the total norm plus the sum of |zₙ + zₙ₊₁|² over the four bonds, written in real and imaginary parts. -/
theorem four_site_hopping_energy_completed_square (u1 u2 u3 u4 v1 v2 v3 v4 : ℝ) :
    2 * (u1 * u2 + v1 * v2 + u2 * u3 + v2 * v3 + u3 * u4 + v3 * v4 + u4 * u1 + v4 * v1) = (-2) * (u1 ^ 2 + v1 ^ 2 + u2 ^ 2 + v2 ^ 2 + u3 ^ 2 + v3 ^ 2 + u4 ^ 2 + v4 ^ 2) + (u1 + u2) ^ 2 + (v1 + v2) ^ 2 + (u2 + u3) ^ 2 + (v2 + v3) ^ 2 + (u3 + u4) ^ 2 + (v3 + v4) ^ 2 + (u4 + u1) ^ 2 + (v4 + v1) ^ 2 := by
  ring

/-- For positive a, N, D, eps, lam and th, with b = √(N·D) and t = lam/(a·th·b), the term t·N·(D − eps), which enters the exponent of the Markov bound with a minus sign, equals (lam/th)·(1 − eps/D)·b/a. -/
theorem markov_exponent_term_in_terms_of_peak_norm (a N D eps lam th : ℝ) (ha : 0 < a) (hN : 0 < N) (hD : 0 < D) (heps : 0 < eps)
    (hlam : 0 < lam) (hth : 0 < th) :
    lam / (a * th * √(N * D)) * N * (D - eps) = lam / th * (1 - eps / D) * √(N * D) / a := by
  grind

end DiscreteNonlinearSchrDingerRingTwo
